import Mathlib

/-!
# Prefactors of the two-photon vacuum-polarisation shift of order α(Zα)⁵ in hydrogen-like atoms

An electron loop in one of two photons exchanged between an electron and a point Dirac nucleus shifts the S levels at order α(Zα)⁵. With ħ = c = 1, the shift is −T|ψ(0)|², where |ψ(0)|² = (m_r Zα)³/(πn³) and T is the spin-averaged threshold amplitude minus the nonrelativistic second Born term, both taken linear in α. The potential is −4πZα·D, with the unregulated photon propagator D = 1/K² + αJ(x)/(4πm²), where x = K/(2m) and J describes the loop. The Born term uses J(0) in place of J(x). Both amplitudes carry the factor 16(Zα)²m_r.

In the theorems, kz is the modulus K of the three-momentum transfer, ms the electron mass m, mrs the reduced mass m_r, als the fine-structure constant α, za the product Zα with Z the nuclear charge number, and ns the principal quantum number n. All are positive reals.
-/

open Real

namespace PrefactorsOfTheTwoPhotonVacuum

/-- In the second Born term, the radial measure 4πK²/(2π)³ times the squared coupling (4πZα)², divided by the kinetic energy K²/(2m_r), equals 16(Zα)²m_r, independently of K. -/
theorem second_born_term_radial_factor (kz mrs za : ℝ) (hkz : 0 < kz) (hmrs : 0 < mrs) (hza : 0 < za) :
    4 * π * kz ^ 2 / (2 * π) ^ 3 * (4 * π * za) ^ 2 / (kz ^ 2 / (2 * mrs)) = 16 * za ^ 2 * mrs := by
  field_simp
  ring

/-- The product of the S-state density |ψ(0)|², the amplitude factor 16(Zα)²m_r, the factor 2α/(4πm²) for a loop in either photon, and the factor 1/(2m) from the change of variable from K to x equals E₀·4m_r/m. Here E₀ = α(Zα)⁵m_r³/(π²n³m²). -/
theorem level_shift_prefactor_eq_energy_scale_times_four_mr_over_m (ms mrs za als ns : ℝ) (hms : 0 < ms) (hmrs : 0 < mrs) (hza : 0 < za) (hals : 0 < als)
    (hns : 0 < ns) :
    (mrs * za) ^ 3 / (π * ns ^ 3) * 16 * za ^ 2 * mrs * 2 * als / (4 * π * ms ^ 2) / (2 * ms) = als * za ^ 5 * mrs ^ 3 / (π ^ 2 * ns ^ 3 * ms ^ 2) * 4 * mrs / ms := by
  ring

end PrefactorsOfTheTwoPhotonVacuum
